import Mathlib

/-!
# Points of fixed slope on a surface eroded by an ion beam

A uniform, steady ion beam along −z sputters a homogeneous solid with profile h(x,t). The yield Y depends only on the slope angle th (radians, tan th = ∂h/∂x); redeposition and reflected ions are neglected. With vs the ion flux divided by the atomic density, ∂h/∂t = −vs·Y. A point of fixed slope moves with horizontal velocity vs·cos²th·Y′ and vertical velocity vs·(sin th·cos th·Y′ − Y), where Y′ = dY/dth.

For the example yield Yg = (1 + b·th²)·cos th, with coefficient b, these velocities are ug and wg, and Vg = vs·Yg·cos th is the speed of recession along the normal.

For the model yield Y₀·cos th·(1 + 2sin²th), consider a circular shoulder of initial radius Rs joining a flat top at th = 0. The length ts = vs·Y₀·t is the depth the top has sunk by time t.
-/

open Real

namespace PointsOfFixedSlopeOnA

/-- For the yield Yg = (1 + b·th²)·cos th with positive th, b and vs, the velocity (ug, wg) of a point of fixed slope has the component −Vg along the outward normal (−sin th, cos th). -/
theorem normal_velocity_of_fixed_slope_point_eq_neg_recession_speed (th b vs Yg Vg ug wg : ℝ) (hth : 0 < th) (hb : 0 < b) (hvs : 0 < vs)
    (eYg : Yg = (1 + b * th ^ 2) * cos th) (eVg : Vg = vs * Yg * cos th)
    (eug : ug = vs * (cos th) ^ 2 * deriv (fun th ↦ (1 + b * th ^ 2) * cos th) th)
    (ewg : wg = vs * (sin th * cos th * deriv (fun th ↦ (1 + b * th ^ 2) * cos th) th - Yg)) :
    (-sin th) * ug + cos th * wg = -Vg := by
  subst ewg eug eVg eYg
  have hder : HasDerivAt (fun th ↦ (1 + b * th ^ 2) * cos th) _ th :=
    ((((hasDerivAt_id' _).fun_pow 2).const_mul b).const_add 1).fun_mul (hasDerivAt_id' _).cos
  rw [hder.deriv]
  ring

/-- For positive Rs and ts, the horizontal position X = −Rs·sin th + 3·sin th·cos²th·cos(2·th)·ts of the shoulder's points of fixed slope has the derivative ∂X/∂th = 3·ts − Rs at th = 0, where the shoulder meets the flat top. -/
theorem shoulder_position_angle_derivative_at_flat_top (ts Rs : ℝ) (hts : 0 < ts) (hRs : 0 < Rs) :
    deriv (fun th ↦ (-Rs) * sin th + 3 * sin th * (cos th) ^ 2 * cos (2 * th) * ts) 0 = 3 * ts - Rs := by
  have hder : HasDerivAt (fun th ↦ (-Rs) * sin th + 3 * sin th * (cos th) ^ 2 * cos (2 * th) * ts) _ 0 :=
    ((hasDerivAt_id' _).sin.const_mul (-Rs)).fun_add (((((hasDerivAt_id' _).sin.const_mul 3).fun_mul ((hasDerivAt_id' _).cos.fun_pow 2)).fun_mul ((hasDerivAt_id' _).const_mul 2).cos).mul_const ts)
  rw [hder.deriv]
  simp
  ring

end PointsOfFixedSlopeOnA
